import Mathlib

/-!
# Squeeze-film damping of a vibrating plate with first-order slip

A plate vibrates above a fixed wall, damped by a thin, isothermal ideal-gas film with open edges and first-order slip. Amplitudes are small; gas inertia and compression are neglected. The gap is hs, the slip length ls, the viscosity ms, the lateral pressure gradient gr. At height z the gas velocity is u(z) = −gr/(2·ms)·(z·(hs−z)+ls·hs). At ambient pressure pp the quality factor obeys 1/Q = 1/Qa+pp/(Qb·(pp+pS)), with slip pressure pS, intrinsic quality factor Qa and no-slip film quality factor Qb. The tangential momentum accommodation coefficient is aa. Film damping is proportional to G = ∫ψφ dA, where φ is the mode shape, −∇²ψ = φ, and ψ vanishes on the edge. For a rectangle tilting about x=0, φ=x; bs is its width, Ls its length along the axis, Z the axial coordinate from the centre, and kk=2πn/bs the wavenumber of Fourier term n.
-/

open Real

namespace SqueezeFilmDampingOfAVibrating

/-- At the fixed wall, z = 0, the gas velocity u equals the slip length times du/dz. -/
theorem velocity_profile_obeys_slip_condition_at_wall (hs ls ms gr : ℝ) (hhs : 0 < hs) (hls : 0 < ls) (hms : 0 < ms) (hgr : 0 < gr) :
    (-gr) / (2 * ms) * (0 * (hs - 0) + ls * hs) = ls * deriv (fun z ↦ (-gr) / (2 * ms) * (z * (hs - z) + ls * hs)) 0 := by
  have hder : HasDerivAt (fun z ↦ (-gr) / (2 * ms) * (z * (hs - z) + ls * hs)) _ 0 :=
    (((hasDerivAt_id' _).fun_mul ((hasDerivAt_id' _).const_sub hs)).add_const (ls * hs)).const_mul ((-gr) / (2 * ms))
  rw [hder.deriv]
  ring

/-- At the face of the plate, z = hs, the gas velocity u equals minus the slip length times du/dz. -/
theorem velocity_profile_obeys_slip_condition_at_plate (hs ls ms gr : ℝ) (hhs : 0 < hs) (hls : 0 < ls) (hms : 0 < ms) (hgr : 0 < gr) :
    (-gr) / (2 * ms) * (hs * (hs - hs) + ls * hs) = (-ls) * deriv (fun z ↦ (-gr) / (2 * ms) * (z * (hs - z) + ls * hs)) hs := by
  have hder : HasDerivAt (fun z ↦ (-gr) / (2 * ms) * (z * (hs - z) + ls * hs)) _ hs :=
    (((hasDerivAt_id' _).fun_mul ((hasDerivAt_id' _).const_sub hs)).add_const (ls * hs)).const_mul ((-gr) / (2 * ms))
  rw [hder.deriv]
  ring

/-- The power dissipated per unit area at the two walls, twice the shear stress hs·gr/2 times the slip velocity ls·hs·gr/(2·ms), equals hs³·gr²/(12·ms) times 6·ls/hs. -/
theorem slip_dissipation_at_both_walls (hs ls ms gr : ℝ) (hhs : 0 < hs) (hls : 0 < ls) (hms : 0 < ms) (hgr : 0 < gr) :
    2 * (hs * gr / 2) * (ls * hs * gr / (2 * ms)) = hs ^ 3 / (12 * ms) * (6 * ls / hs) * gr ^ 2 := by
  field_simp
  ring

/-- The logarithmic slope d ln Q/d ln pp equals −(Q/Q_f)·pS/(pp + pS), where Q_f = Qb·(pp + pS)/pp is the quality factor of the film alone. -/
theorem log_slope_of_quality_factor_against_pressure (pp pS Qa Qb : ℝ) (hpp : 0 < pp) (hpS : 0 < pS) (hQa : 0 < Qa) (hQb : 0 < Qb) :
    pp * deriv (fun pp ↦ log (1 / (1 / Qa + pp / (Qb * (pp + pS))))) pp = (-(1 / (1 / Qa + pp / (Qb * (pp + pS))))) / (Qb * (pp + pS) / pp) * pS / (pp + pS) := by
  have hder : HasDerivAt (fun pp ↦ log (1 / (1 / Qa + pp / (Qb * (pp + pS))))) _ pp :=
    ((hasDerivAt_const _ 1).fun_div (((hasDerivAt_id' _).fun_div (((hasDerivAt_id' _).add_const pS).const_mul Qb) (by positivity)).const_add (1 / Qa)) (by positivity)).log (by positivity)
  rw [hder.deriv]
  field_simp
  ring

/-- The quality factor of the film, the reciprocal of pp/(Qb·(pp + pS)), is a straight line in 1/pp with intercept Qb and slope Qb·pS. -/
theorem film_quality_factor_is_straight_line_in_inverse_pressure (pp pS Qb : ℝ) (hpp : 0 < pp) (hpS : 0 < pS) (hQb : 0 < Qb) :
    1 / (pp / (Qb * (pp + pS))) = Qb + Qb * pS / pp := by
  field_simp

/-- From the slip factor σ = (2 − aa)/aa, the accommodation coefficient is recovered as aa = 2/(1 + σ). -/
theorem accommodation_coefficient_from_slip_factor (aa : ℝ) (haa : 0 < aa) (hne : 1 + (2 - aa) / aa ≠ 0) :
    2 / (1 + (2 - aa) / aa) = aa := by
  field_simp
  ring

/-- At fixed slip length, the gap-dependent factor 1/(hs²·(hs + 6·ls)) of the film damping coefficient has the logarithmic slope −(2 + η) with respect to the gap, where η = 1/(1 + 6·ls/hs). -/
theorem log_slope_of_film_damping_against_gap (hs ls : ℝ) (hhs : 0 < hs) (hls : 0 < ls) :
    hs * deriv (fun hs ↦ log (1 / (hs ^ 2 * (hs + 6 * ls)))) hs = -(2 + 1 / (1 + 6 * ls / hs)) := by
  have hder : HasDerivAt (fun hs ↦ log (1 / (hs ^ 2 * (hs + 6 * ls)))) _ hs :=
    ((hasDerivAt_const _ 1).fun_div (((hasDerivAt_id' _).fun_pow 2).fun_mul ((hasDerivAt_id' _).add_const (6 * ls))) (by positivity)).log (by positivity)
  rw [hder.deriv]
  field_simp
  ring

/-- The axial profile 1 − cosh(kk·Z)/cosh(kk·Ls/2) of a Fourier term of ψ for the tilting rectangle is the derivative with respect to Z of Z − sinh(kk·Z)/(kk·cosh(kk·Ls/2)). -/
theorem antiderivative_of_axial_profile (Ls kk Z : ℝ) (hLs : 0 < Ls) (hkk : 0 < kk) :
    deriv (fun Z ↦ Z - sinh (kk * Z) / (kk * cosh (kk * Ls / 2))) Z = 1 - cosh (kk * Z) / cosh (kk * Ls / 2) := by
  have hder : HasDerivAt (fun Z ↦ Z - sinh (kk * Z) / (kk * cosh (kk * Ls / 2))) _ Z :=
    (hasDerivAt_id' _).fun_sub (((hasDerivAt_id' _).const_mul kk).sinh.div_const (kk * cosh (kk * Ls / 2)))
  rw [hder.deriv]
  field_simp

/-- The antiderivative Z − sinh(kk·Z)/(kk·cosh(kk·Ls/2)) of the axial profile changes by Ls − (2/kk)·tanh(kk·Ls/2) from Z = −Ls/2 to Z = Ls/2. -/
theorem axial_antiderivative_difference_between_plate_ends (Ls kk : ℝ) (hLs : 0 < Ls) (hkk : 0 < kk) :
    Ls / 2 - sinh (kk * (Ls / 2)) / (kk * cosh (kk * Ls / 2)) - ((-Ls) / 2 - sinh (kk * ((-Ls) / 2)) / (kk * cosh (kk * Ls / 2))) = Ls - 2 / kk * tanh (kk * Ls / 2) := by
  simp only [Real.sinh_eq, Real.cosh_eq, Real.tanh_eq_sinh_div_cosh]
  field_simp
  ring

/-- The n-th term of G for the tilting rectangle is the squared Fourier coefficient (bs/(πn))² divided by the squared wavenumber, times bs/2, times the axial factor Ls − (bs/(πn))·tanh(πn·Ls/bs). It equals Ls·bs⁵/(8π⁴n⁴)·[1 − bs·tanh(πn·Ls/bs)/(πn·Ls)]. -/
theorem fourier_term_of_tilting_rectangle_geometric_factor (bs Ls n : ℝ) (hbs : 0 < bs) (hLs : 0 < Ls) (hn : 0 < n) :
    (bs / (π * n)) ^ 2 / (2 * π * n / bs) ^ 2 * (bs / 2) * (Ls - bs / (π * n) * tanh (π * n * Ls / bs)) = Ls * bs ^ 5 / (8 * π ^ 4 * n ^ 4) * (1 - bs * tanh (π * n * Ls / bs) / (π * n * Ls)) := by
  field_simp
  ring

/-- At x = bs/(2√3), twelve times the comparison function ψ₀(x) = x·(bs²/4 − x²)/6, used to bound the excess pressure under the tilting rectangle, equals bs³/(6√3). -/
theorem value_of_comparison_function_in_pressure_bound (bs : ℝ) (hbs : 0 < bs) :
    12 * (bs / (2 * √3) * (bs ^ 2 / 4 - (bs / (2 * √3)) ^ 2) / 6) = bs ^ 3 / (6 * √3) := by
  field_simp
  rw [Real.sq_sqrt (by positivity)]
  ring

end SqueezeFilmDampingOfAVibrating
